import Mathlib

/-!
# Particle charge in a plasma afterglow

An absorbing sphere of radius a rests at the centre of a decaying plasma with electrons and singly charged ions at temperature T. Collection is collisionless and orbital-motion-limited. The sphere's mean charge is −zN_T e, with N_T = 4πε₀akT/e²; z₀ is the equilibrium z for equal electron and ion densities.

While electrons remain, nᵢ − nₑ = n_t = ε₀kT/(e²Λ²), with diffusion length Λ. In the first two theorems zz = z₀, u = nᵢ/n_t, y = z₀ − z, and the charging rate is (dz/dt)/(g n_t), where g = πa²vᵢ/N_T and vᵢ is the mean ion speed.

The last two theorems concern the ions left after electron loss. In the third, vsol = nᵢ/n_t and x = Dt/Λ², with ion diffusion coefficient D and time t since electron loss. In the fourth, x is the exposure g∫nᵢdt since then, and zz is z at x = 0.
-/

open Real

namespace ParticleChargeInAPlasmaAfterglow

/-- When z equals z₀, the charging rate in units of g n_t is −(1 + z₀), whatever the ion density. -/
theorem charging_rate_at_equilibrium_charge (zz u : ℝ) (hzz : 0 < zz) (hu : 0 < u) :
    (u - 1) * (1 + zz) * exp 0 - u * (1 + zz - 0) = -(1 + zz) := by
  simp
  ring

/-- The derivative of the scaled charging rate with respect to the deviation y = z₀ − z, taken at y = 0, is u(2 + z₀) − (1 + z₀). -/
theorem deriv_charging_rate_at_equilibrium_charge (zz u : ℝ) (hzz : 0 < zz) (hu : 0 < u) :
    deriv (fun y ↦ (u - 1) * (1 + zz) * exp y - u * (1 + zz - y)) 0 = u * (2 + zz) - (1 + zz) := by
  have hder : HasDerivAt (fun y ↦ (u - 1) * (1 + zz) * exp y - u * (1 + zz - y)) _ 0 :=
    ((hasDerivAt_id' _).exp.const_mul ((u - 1) * (1 + zz))).fun_sub (((hasDerivAt_id' _).const_sub (1 + zz)).const_mul u)
  rw [hder.deriv]
  simp
  ring

/-- The scaled ion density e⁻ˣ/(2 − e⁻ˣ) satisfies the decay equation with a linear term for diffusion and a quadratic term for the ions' mutual repulsion. -/
theorem ion_density_satisfies_diffusion_repulsion_equation (x vsol : ℝ) (hx : 0 < x) (hne : 2 - exp (-x) ≠ 0)
    (evsol : vsol = exp (-x) / (2 - exp (-x))) :
    deriv (fun x ↦ exp (-x) / (2 - exp (-x))) x = (-vsol) - vsol ^ 2 := by
  subst evsol
  have hder : HasDerivAt (fun x ↦ exp (-x) / (2 - exp (-x))) _ x :=
    (hasDerivAt_id' _).fun_neg.exp.fun_div ((hasDerivAt_id' _).fun_neg.exp.const_sub 2) hne
  rw [hder.deriv]
  field_simp

/-- The function z = (1 + zz)e⁻ˣ − 1 of the ion exposure x satisfies dz/dx = −(1 + z), the charging equation of a negative particle that collects only ions. -/
theorem negative_particle_charge_satisfies_ion_collection_equation (x zz : ℝ) (hx : 0 < x) (hzz : 0 < zz) :
    deriv (fun x ↦ (1 + zz) * exp (-x) - 1) x = -(1 + ((1 + zz) * exp (-x) - 1)) := by
  have hder : HasDerivAt (fun x ↦ (1 + zz) * exp (-x) - 1) _ x :=
    ((hasDerivAt_id' _).fun_neg.exp.const_mul (1 + zz)).sub_const 1
  rw [hder.deriv]
  ring

end ParticleChargeInAPlasmaAfterglow
